import Mathlib

/-!
# Supply-voltage sensitivity of a storage node's upset rate

A storage node of capacitance C sits at supply voltage V. A particle strike removes charge as a rectangular pulse of duration T, while a transistor supplies the constant current I = k(V − Vₜ)ⁿ, with drive coefficient k and threshold Vₜ < V. The cell flips if the node falls to V/2, so the critical charge is Q_c = CV/2 + IT. Strikes arrive at rate R₀ with exponentially distributed charge of mean Q_s (the collection charge), giving the upset rate R = R₀·exp(−Q_c/Q_s).

With all parameters independent of V, the sensitivity is S = −d ln R/dV = (C/2 + gT)/Q_s, where g = dI/dV is the transconductance. Define ρ = 2gT/C and Λ = Q_c/Q_s. When only Q_s varies, |dR/dV| is proportional to Λ·exp(−Λ).

In the theorems, sc is C, sT is T, sq is Q_s, sg is g and sL is Λ; all are positive.
-/

open Real

namespace SupplyVoltageSensitivityOfAStorage

/-- At fixed C, g and Q_s, the sensitivity S = (C/2 + gT)/Q_s has the local scaling exponent T·∂(ln S)/∂T = ρ/(1 + ρ) in the pulse duration, where ρ = 2gT/C. -/
theorem sensitivity_scaling_exponent_in_pulse_time (sc sT sq sg : ℝ) (hsc : 0 < sc) (hsT : 0 < sT) (hsq : 0 < sq) (hsg : 0 < sg) :
    sT * deriv (fun sT ↦ log ((sc / 2 + sg * sT) / sq)) sT = 2 * sg * sT / sc / (1 + 2 * sg * sT / sc) := by
  have hder : HasDerivAt (fun sT ↦ log ((sc / 2 + sg * sT) / sq)) _ sT :=
    ((((hasDerivAt_id' _).const_mul sg).const_add (sc / 2)).div_const sq).log (by positivity)
  rw [hder.deriv]
  field_simp

/-- At fixed T, g and Q_s, the sensitivity S = (C/2 + gT)/Q_s has the local scaling exponent C·∂(ln S)/∂C = 1/(1 + ρ) in the node capacitance, where ρ = 2gT/C. -/
theorem sensitivity_scaling_exponent_in_capacitance (sc sT sq sg : ℝ) (hsc : 0 < sc) (hsT : 0 < sT) (hsq : 0 < sq) (hsg : 0 < sg) :
    sc * deriv (fun sc ↦ log ((sc / 2 + sg * sT) / sq)) sc = 1 / (1 + 2 * sg * sT / sc) := by
  have hder : HasDerivAt (fun sc ↦ log ((sc / 2 + sg * sT) / sq)) _ sc :=
    ((((hasDerivAt_id' _).div_const 2).add_const (sg * sT)).div_const sq).log (by positivity)
  rw [hder.deriv]
  field_simp

/-- The factor Λ·exp(−Λ) in the absolute slope |dR/dV| of the upset rate has the derivative (1 − Λ)·exp(−Λ) with respect to Λ. -/
theorem derivative_of_absolute_slope_factor (sL : ℝ) (hsL : 0 < sL) :
    deriv (fun sL ↦ sL * exp (-sL)) sL = (1 - sL) * exp (-sL) := by
  have hder : HasDerivAt (fun sL ↦ sL * exp (-sL)) _ sL :=
    (hasDerivAt_id' _).fun_mul (hasDerivAt_id' _).fun_neg.exp
  rw [hder.deriv]
  ring

end SupplyVoltageSensitivityOfAStorage
